import Mathlib

/-!
# Small-signal diffusion across the base of a bipolar transistor

Electrons diffuse across the uniform, one-dimensional base of an npn transistor, with constant diffusion coefficient D, low injection, and no drift or recombination. Position x runs from the emitter edge, x = 0, where the density follows the voltage instantly, to the collector edge, x = W, a perfect sink. At angular frequency ω, the small-signal density divided by its emitter-edge value is sinh(g(W − x))/sinh(gW). Here g stands for √(jω/D), with j² = −1, and z for gW; physically complex, both are positive reals in the theorems. The profile's x-derivative times −W is the electron current in units of transconductance times signal voltage. The transport factor, collector current over emitter current, is α = 1/cosh z. With u = W√(ω/(2D)), cosh 2u + cos 2u equals 2/|α|². If these electron currents are the terminal currents, the common-emitter gain is α/(1 − α).
-/

open Real

namespace SmallSignalDiffusionAcrossTheBase

/-- For positive real g and W, the x-derivative of the profile sinh(g(W − x))/sinh(gW) at the emitter edge x = 0, multiplied by −W, equals gW cosh(gW)/sinh(gW). -/
theorem normalized_current_at_emitter_edge (g W : ℝ) (hg : 0 < g) (hW : 0 < W) :
    (-W) * deriv (fun x ↦ sinh (g * (W - x)) / sinh (g * W)) 0 = g * W * cosh (g * W) / sinh (g * W) := by
  have hder : HasDerivAt (fun x ↦ sinh (g * (W - x)) / sinh (g * W)) _ 0 :=
    (((hasDerivAt_id' _).const_sub W).const_mul g).sinh.div_const (sinh (g * W))
  rw [hder.deriv]
  ring

/-- For positive real g and W, the x-derivative of the profile sinh(g(W − x))/sinh(gW) at the collector edge x = W, multiplied by −W, equals gW/sinh(gW). -/
theorem normalized_current_at_collector_edge (g W : ℝ) (hg : 0 < g) (hW : 0 < W) :
    (-W) * deriv (fun x ↦ sinh (g * (W - x)) / sinh (g * W)) W = g * W / sinh (g * W) := by
  have hder : HasDerivAt (fun x ↦ sinh (g * (W - x)) / sinh (g * W)) _ W :=
    (((hasDerivAt_id' _).const_sub W).const_mul g).sinh.div_const (sinh (g * W))
  rw [hder.deriv]
  simp
  ring

/-- For u > 0, the derivative with respect to u of cosh 2u + cos 2u, the expression for 2/|α|², is 2(sinh 2u − sin 2u). -/
theorem deriv_twice_inverse_squared_transport_magnitude (u : ℝ) (hu : 0 < u) :
    deriv (fun u ↦ cosh (2 * u) + cos (2 * u)) u = 2 * (sinh (2 * u) - sin (2 * u)) := by
  have hder : HasDerivAt (fun u ↦ cosh (2 * u) + cos (2 * u)) _ u :=
    ((hasDerivAt_id' _).const_mul 2).cosh.fun_add ((hasDerivAt_id' _).const_mul 2).cos
  rw [hder.deriv]
  ring

/-- For positive real z and nonzero denominators, the common-emitter gain α/(1 − α) with α = 1/cosh z equals 1/(cosh z − 1). -/
theorem common_emitter_gain_eq_inv_cosh_sub_one (z : ℝ) (hz : 0 < z) (hne : 1 - 1 / cosh z ≠ 0) (hne1 : cosh z - 1 ≠ 0) :
    1 / cosh z / (1 - 1 / cosh z) = 1 / (cosh z - 1) := by
  field_simp

end SmallSignalDiffusionAcrossTheBase
